import Mathlib

/-!
# Small-slope profile of a corrugated surface under atomic layer etching

A solid with initial height h₀ = −a cos kx is etched for N cycles. Each cycle removes all solid within a distance i of the gas and shifts the surface down by v. There is no noise, surface diffusion or redeposition. For small slope, ak ≪ 1, the surviving smooth part of the etched surface h(x) has the parametric form, taken here as given,

X = θ + τ sin θ, Y = τ sin²θ/2 − cos θ.

Here X = kx is the reduced lateral position, and Y = (h + N(i + v))/a is the reduced height with the recession of a flat surface taken out. The variable th is θ = kξ, where ξ is the initial lateral position of a surface point. The variable tau is the reduced depth τ = Ni/R, where R = 1/(ak²) is the initial radius of curvature of the crests.
-/

open Real

namespace SmallSlopeProfileOfACorrugated

/-- For θ > 0 and fixed τ > 0, the reduced height and lateral position along the profile satisfy ∂Y/∂θ = sin θ · ∂X/∂θ. -/
theorem height_deriv_eq_sin_mul_position_deriv (th tau : ℝ) (hth : 0 < th) (htau : 0 < tau) :
    deriv (fun th ↦ tau * (sin th) ^ 2 / 2 - cos th) th = sin th * deriv (fun th ↦ th + tau * sin th) th := by
  have hder1 : HasDerivAt (fun th ↦ tau * (sin th) ^ 2 / 2 - cos th) _ th :=
    ((((hasDerivAt_id' _).sin.fun_pow 2).const_mul tau).div_const 2).fun_sub (hasDerivAt_id' _).cos
  have hder2 : HasDerivAt (fun th ↦ th + tau * sin th) _ th :=
    (hasDerivAt_id' _).fun_add ((hasDerivAt_id' _).sin.const_mul tau)
  rw [hder1.deriv, hder2.deriv]
  ring

/-- For fixed θ > 0 and τ > 0, the rates of change of the reduced height and lateral position with reduced depth satisfy ∂Y/∂τ − sin θ · ∂X/∂τ = −sin²θ/2. -/
theorem height_rate_sub_sin_mul_lateral_rate_eq_neg_half_sin_sq (th tau : ℝ) (hth : 0 < th) (htau : 0 < tau) :
    deriv (fun tau ↦ tau * (sin th) ^ 2 / 2 - cos th) tau - sin th * deriv (fun tau ↦ th + tau * sin th) tau = (-(sin th) ^ 2) / 2 := by
  have hder1 : HasDerivAt (fun tau ↦ tau * (sin th) ^ 2 / 2 - cos th) _ tau :=
    (((hasDerivAt_id' _).mul_const ((sin th) ^ 2)).div_const 2).sub_const (cos th)
  have hder2 : HasDerivAt (fun tau ↦ th + tau * sin th) _ tau :=
    ((hasDerivAt_id' _).mul_const (sin th)).const_add th
  rw [hder1.deriv, hder2.deriv]
  ring

end SmallSlopeProfileOfACorrugated
